import Mathlib

/-!
# Wall loss of oxygen atoms diffusing along a closed silica tube

Dilute O atoms in O₂ diffuse steadily, without flow or gas-phase loss, along a silica tube of radius Rs, open at x = 0 and closed by a flat cap. Ds is the diffusivity, vs the mean thermal speed, gs the loss probability per wall collision. The wall speed (ks or kw) is the net flux into the wall divided by the atom density there. For a mean free path much smaller than Rs, the striking flux per unit density is vs/4 + ks/2. A radial mode has profile J₀(b·r/Rs), with r the distance from the axis and b its dimensionless wavenumber. Ls has two meanings: the tube length in the cap condition, and the axial decay length of the density in the sensitivity theorem. gL is the loss probability inferred from that decay length for slow wall loss (ks·Rs/Ds ≪ 1).
-/

open Real

namespace WallLossOfOxygenAtomsDiffusing

/-- The wall speed ks = (vs/4)·gs/(1 − gs/2) satisfies the flux balance at the wall: per unit density, the loss probability gs times the striking flux vs/4 + ks/2 equals the net flux ks. -/
theorem wall_speed_satisfies_flux_balance (vs gs ks : ℝ) (hvs : 0 < vs) (hgs : 0 < gs) (hne : 1 - gs / 2 ≠ 0)
    (eks : ks = vs / 4 * gs / (1 - gs / 2)) :
    gs * (vs / 4 + ks / 2) = ks := by
  subst eks
  grind

/-- In a tube of length Ls, the axial profile Y(x) = cosh(b(Ls − x)/Rs) + q·sinh(b(Ls − x)/Rs) with q = kw·Rs/(Ds·b) satisfies the cap condition −Ds·dY/dx = kw·Y at x = Ls. -/
theorem axial_profile_satisfies_cap_condition (b Rs Ls Ds kw : ℝ) (hb : 0 < b) (hRs : 0 < Rs) (hLs : 0 < Ls) (hDs : 0 < Ds)
    (hkw : 0 < kw) :
    (-Ds) * deriv (fun x ↦ cosh (b * (Ls - x) / Rs) + kw * Rs / (Ds * b) * sinh (b * (Ls - x) / Rs)) Ls = kw * (cosh (b * (Ls - Ls) / Rs) + kw * Rs / (Ds * b) * sinh (b * (Ls - Ls) / Rs)) := by
  have hder : HasDerivAt (fun x ↦ cosh (b * (Ls - x) / Rs) + kw * Rs / (Ds * b) * sinh (b * (Ls - x) / Rs)) _ Ls :=
    ((((hasDerivAt_id' _).const_sub Ls).const_mul b).div_const Rs).cosh.fun_add (((((hasDerivAt_id' _).const_sub Ls).const_mul b).div_const Rs).sinh.const_mul (kw * Rs / (Ds * b)))
  rw [hder.deriv]
  simp only [Real.sinh_eq, Real.cosh_eq, Real.tanh_eq_sinh_div_cosh]
  field_simp
  ring

/-- If the wall speed is ks = (vs/4)·gs/(1 − gs/2), the loss probability is recovered from it as gs = 4·ks/(vs + 2·ks). -/
theorem loss_probability_from_wall_speed (vs gs ks : ℝ) (hvs : 0 < vs) (hgs : 0 < gs) (hne : 1 - gs / 2 ≠ 0)
    (hne1 : vs + 2 * ks ≠ 0) (eks : ks = vs / 4 * gs / (1 - gs / 2)) :
    4 * ks / (vs + 2 * ks) = gs := by
  subst eks
  grind

/-- For the loss probability gL = 2·Ds·Rs/(vs·Ls² + Ds·Rs) inferred from the decay length Ls, the logarithmic derivative (Ls/gL)·∂gL/∂Ls at fixed Ds, Rs and vs equals −2(1 − gL/2). -/
theorem loss_probability_sensitivity_to_decay_length (Rs Ls Ds vs gL : ℝ) (hRs : 0 < Rs) (hLs : 0 < Ls) (hDs : 0 < Ds) (hvs : 0 < vs)
    (egL : gL = 2 * Ds * Rs / (vs * Ls ^ 2 + Ds * Rs)) :
    Ls * deriv (fun Ls ↦ 2 * Ds * Rs / (vs * Ls ^ 2 + Ds * Rs)) Ls / gL = (-2) * (1 - gL / 2) := by
  subst egL
  have hder : HasDerivAt (fun Ls ↦ 2 * Ds * Rs / (vs * Ls ^ 2 + Ds * Rs)) _ Ls :=
    (hasDerivAt_const _ (2 * Ds * Rs)).fun_div ((((hasDerivAt_id' _).fun_pow 2).const_mul vs).add_const (Ds * Rs)) (by positivity)
  rw [hder.deriv]
  field_simp
  ring

end WallLossOfOxygenAtomsDiffusing
